import Mathlib

/-!
# Thermal strain and overlay shift of a bar-in-bar target on copper under a temperature gradient

A bar-in-bar overlay target lies on a flat copper plate that expands freely and isotropically with constant linear expansion coefficient α. The bars follow the surface z = 0. The coordinates x, y, z start at the target centre, and the temperature change is g·x. The symbol g1 is the product α·g. The displacement field is

u_x = g1(x² − y² − z²)/2, u_y = g1·x·y, u_z = g1·x·z.

The bars have equal length and are centred at y = 0. Before heating, the inner edges lie at x = ±a and the outer edges at x = ±d, so a and d are half-distances, with a < d. The measured overlay, inner pair centre minus outer pair centre, shifts by ΔM = g1(a² − d²)/2. The theorems take g1, x, y, z, a and d to be positive.
-/

open Real

namespace ThermalStrainAndOverlayShiftOf

/-- The normal strain ∂u_x/∂x equals the local thermal strain g1·x. -/
theorem normal_strain_xx_eq_thermal_strain (y z x g1 : ℝ) (hy : 0 < y) (hz : 0 < z) (hx : 0 < x) (hg1 : 0 < g1) :
    deriv (fun x ↦ g1 * (x ^ 2 - y ^ 2 - z ^ 2) / 2) x = g1 * x := by
  have hder : HasDerivAt (fun x ↦ g1 * (x ^ 2 - y ^ 2 - z ^ 2) / 2) _ x :=
    (((((hasDerivAt_id' _).fun_pow 2).sub_const (y ^ 2)).sub_const (z ^ 2)).const_mul g1).div_const 2
  rw [hder.deriv]
  ring

/-- The shear strain in the xy plane vanishes: ∂u_x/∂y + ∂u_y/∂x = 0. -/
theorem shear_strain_xy_vanishes (y z x g1 : ℝ) (hy : 0 < y) (hz : 0 < z) (hx : 0 < x) (hg1 : 0 < g1) :
    deriv (fun y ↦ g1 * (x ^ 2 - y ^ 2 - z ^ 2) / 2) y + deriv (fun x ↦ g1 * x * y) x = 0 := by
  have hder1 : HasDerivAt (fun y ↦ g1 * (x ^ 2 - y ^ 2 - z ^ 2) / 2) _ y :=
    (((((hasDerivAt_id' _).fun_pow 2).const_sub (x ^ 2)).sub_const (z ^ 2)).const_mul g1).div_const 2
  have hder2 : HasDerivAt (fun x ↦ g1 * x * y) _ x :=
    ((hasDerivAt_id' _).const_mul g1).mul_const y
  rw [hder1.deriv, hder2.deriv]
  ring

/-- The shear strain in the xz plane vanishes: ∂u_x/∂z + ∂u_z/∂x = 0. -/
theorem shear_strain_xz_vanishes (y z x g1 : ℝ) (hy : 0 < y) (hz : 0 < z) (hx : 0 < x) (hg1 : 0 < g1) :
    deriv (fun z ↦ g1 * (x ^ 2 - y ^ 2 - z ^ 2) / 2) z + deriv (fun x ↦ g1 * x * z) x = 0 := by
  have hder1 : HasDerivAt (fun z ↦ g1 * (x ^ 2 - y ^ 2 - z ^ 2) / 2) _ z :=
    ((((hasDerivAt_id' _).fun_pow 2).const_sub (x ^ 2 - y ^ 2)).const_mul g1).div_const 2
  have hder2 : HasDerivAt (fun x ↦ g1 * x * z) _ x :=
    ((hasDerivAt_id' _).const_mul g1).mul_const z
  rw [hder1.deriv, hder2.deriv]
  ring

/-- The expression g1(d² − a²)/2 for the size of the overlay shift equals g1·w·d·(1 − w/(2d)), where w = d − a is the gap between an inner edge and the neighbouring outer edge. -/
theorem overlay_shift_in_terms_of_edge_gap (a d g1 : ℝ) (ha : 0 < a) (hd : 0 < d) (hg1 : 0 < g1) :
    g1 * (d ^ 2 - a ^ 2) / 2 = g1 * (d - a) * d * (1 - (d - a) / (2 * d)) := by
  field_simp
  ring

end ThermalStrainAndOverlayShiftOf
